# The Particle-Hole Symmetric Shift of the Fully Localised Double-Counting Energy

DFT+U subtracts a double-counting energy for the electrons of a correlated shell, and we ask which chemical potential makes that energy treat electrons and holes alike. We pose the question for a real function of two real spin populations, not for an operator on many-electron states. Fractional populations are then allowed, and exchanging electrons with holes is a reflection of the two arguments.

Let the shell have $d$ spatial orbitals, so $2d$ spin-orbitals, with $a$ spin-up and $b$ spin-down electrons and $N=a+b$. With $U$ the average Coulomb repulsion and $J$ the average exchange energy that lowers the repulsion between equal spins, the fully localised form is

$$D(a,b)=\tfrac U2N(N-1)-\tfrac J2\left[a(a-1)+b(b-1)\right].$$

The function $D-\mu N$ is invariant under $(a,b)\to(d-a,d-b)$ for all real $a,b$ exactly when

$$\mu=\mu_*:=U\left(d-\tfrac12\right)-\tfrac J2(d-1).$$

For one orbital this is $U/2$, the half-filling value of the single-band Hubbard model with nearest-neighbour hopping on a bipartite lattice.

## Reflecting the shell energy

The reflection sends $N$ to $2d-N$. Since $x(x-1)-y(y-1)=(x-y)(x+y-1)$, the two brackets change by

$$(2d-N)(2d-N-1)-N(N-1)=2(d-N)(2d-1),$$

$$(d-2a)(d-1)+(d-2b)(d-1)=2(d-N)(d-1).$$

Hence $D$ changes by $U(d-N)(2d-1)-J(d-N)(d-1)=2\mu_*(d-N)$. The term $\mu N$ changes by $2\mu(d-N)$, so $D-\mu N$ changes by $2(\mu_*-\mu)(d-N)$. This vanishes for every filling if $\mu=\mu_*$, and a single filling with $N\neq d$ already forces that value.

The same number is a potential. From $\partial D/\partial a=U(N-\frac12)-J(a-\frac12)$, setting $a=b=d/2$ gives $\mu_*$.

## Half row sums of a pair interaction

Now give each spin-orbital $i$ its own occupation $n_i$ and level shift $\mu_i$, and let $E(n)=\frac12\sum_{ij}W_{ij}n_in_j$ with $W$ symmetric and row sums $r_i=\sum_jW_{ij}$. Then

$$E(1-n)-E(n)=\tfrac12\sum_{ij}W_{ij}(1-n_i-n_j)=\sum_i\tfrac{r_i}{2}(1-2n_i).$$

Let the shift $\mu_i$ lower level $i$ from zero energy, so that the total energy is $E(n)-\sum_i\mu_in_i$. The subtracted sum changes by $\sum_i\mu_i(1-2n_i)$, so invariance requires $\sum_i(r_i/2-\mu_i)(1-2n_i)=0$ for all $n$. Emptying one level and half filling the others isolates $\mu_i=r_i/2$.

Take $W=U$ for opposite spins, $U-J$ for equal spins in different orbitals, and $0$ for a spin-orbital with itself. Each row sums to $Ud+(U-J)(d-1)=2\mu_*$, so every level needs the shift $\mu_*$. If all occupations are 0 or 1, then $n_i^2=n_i$, each spin contributes $a(a-1)$ or $b(b-1)$ ordered pairs, and

$$E=\tfrac{U-J}2\left[a(a-1)+b(b-1)\right]+Uab=D(a,b).$$

## The shell energy as a Lean function

```lean
import Mathlib

namespace ParticleHoleDoubleCounting

noncomputable section
```

The populations, the couplings and `d` are all real numbers, with no sign or integrality condition; in a physical shell `d` is the number of orbitals.

```lean
/-- The double-counting energy `(U/2) N (N-1) - (J/2) (a (a-1) + b (b-1))` of a shell with
`a` spin-up and `b` spin-down electrons, `N = a + b`. -/
def doubleCounting (U J a b : ℝ) : ℝ :=
  U / 2 * ((a + b) * (a + b - 1)) - J / 2 * (a * (a - 1) + b * (b - 1))
```

The value $\mu_*$ is called `phShift`.

```lean
/-- The particle-hole symmetric shift `U (d - 1/2) - J (d - 1)/2` of a shell of `d` orbitals. -/
def phShift (U J d : ℝ) : ℝ := U * (d - 1 / 2) - J * (d - 1) / 2
```

The change under reflection is a polynomial identity, which `ring` checks after the definitions are unfolded.

```lean
/-- Exchanging electrons and holes changes the double-counting energy by twice the
symmetric shift times the distance `d - N` from half filling. -/
theorem doubleCounting_reflect (U J d a b : ℝ) :
    doubleCounting U J (d - a) (d - b) - doubleCounting U J a b
      = 2 * phShift U J d * (d - (a + b)) := by
  unfold doubleCounting phShift
  ring
```

The next theorem fixes one filling. Its forward direction combines the assumed equality with the reflection identity into the product $(d-N)(\mu-\mu_*)=0$, and `hab` excludes the first factor.

```lean
/-- At any single filling away from half filling, the double-counting energies minus `μ N` of the
electron and hole configurations agree exactly when the chemical potential is the symmetric shift.
-/
theorem invariant_at_filling_iff (U J d μ a b : ℝ) (hab : a + b ≠ d) :
    doubleCounting U J (d - a) (d - b) - μ * ((d - a) + (d - b))
        = doubleCounting U J a b - μ * (a + b) ↔ μ = phShift U J d := by
  have key := doubleCounting_reflect U J d a b
  constructor
  · intro h
    have h0 : (d - (a + b)) * (μ - phShift U J d) = 0 := by
      linear_combination (1 / 2) * key - (1 / 2) * h
    rcases mul_eq_zero.mp h0 with h1 | h1
    · exact absurd (by linarith) hab
    · linarith
  · intro h
    rw [h]
    linear_combination key
```

Without `hab` the equivalence fails. Take $d=1$, $U=1$, $J=0$, $a=1$, $b=0$: reflection swaps the two spins, both energies are equal for every $\mu$, and yet $\mu_*=\frac12$.

The main theorem quantifies over all real populations. For the forward direction it suffices to test $(d+1,0)$, whose filling differs from $d$ for every real `d`; the converse is algebra.

```lean
/-- The function `D(a,b) - μ N` is invariant under `(a,b) → (d-a, d-b)` for all real
occupations exactly when `μ = U (d - 1/2) - J (d - 1)/2`. -/
theorem particleHole_invariant_iff (U J d μ : ℝ) :
    (∀ a b : ℝ, doubleCounting U J (d - a) (d - b) - μ * ((d - a) + (d - b))
        = doubleCounting U J a b - μ * (a + b)) ↔
      μ = U * (d - 1 / 2) - J * (d - 1) / 2 := by
  constructor
  · intro h
    exact (invariant_at_filling_iff U J d μ (d + 1) 0 (by intro h; linarith)).mp (h _ _)
  · intro h a b
    rw [h]
    unfold doubleCounting
    ring
```

`HasDerivAt` says that the derivative in the spin-up population, taken at $a=d/2$ with the spin-down one held at $d/2$, is `phShift U J d`. The proof assembles the product rule term by term and then simplifies the value.

```lean
/-- The double-counting potential, the derivative of the energy in one spin occupation,
equals the symmetric shift at the unpolarised half-filled point `a = b = d/2`. -/
theorem potential_at_half_filling (U J d : ℝ) :
    HasDerivAt (fun a => doubleCounting U J a (d / 2)) (phShift U J d) (d / 2) := by
  have hx := hasDerivAt_id' (d / 2)
  have hN := hx.add_const (d / 2)
  have h := ((hN.fun_mul (hN.sub_const 1)).const_mul (U / 2)).fun_sub
    (((hx.fun_mul (hx.sub_const 1)).add_const (d / 2 * (d / 2 - 1))).const_mul (J / 2))
  unfold doubleCounting
  exact h.congr_deriv (by unfold phShift; ring)
```

## From individual levels to the shell

The type `ι` is a finite set of levels. The factor one half in `pairEnergy` compensates for summing over ordered pairs.

```lean
variable {ι : Type*} [Fintype ι]

/-- The energy `(1/2) ∑ W i j n i n j` of occupations `n` with pair interaction `W`. -/
def pairEnergy (W : ι → ι → ℝ) (n : ι → ℝ) : ℝ :=
  1 / 2 * ∑ i, ∑ j, W i j * n i * n j
```

In the reflection formula, `hs` uses the symmetry of `W` to identify the two linear sums, `e1` expands the reflected product, and `e2` rewrites the row-sum side.

```lean
/-- For a symmetric pair interaction, exchanging electrons and holes changes the energy by
a sum of one-body terms weighted by half the row sums of the interaction. -/
theorem pairEnergy_reflect (W : ι → ι → ℝ) (hW : ∀ i j, W i j = W j i) (n : ι → ℝ) :
    pairEnergy W (fun i => 1 - n i) - pairEnergy W n
      = ∑ i, (∑ j, W i j) / 2 * (1 - 2 * n i) := by
  -- the two linear terms agree by symmetry of the interaction
  have hs : ∑ i, ∑ j, W i j * n j = ∑ i, ∑ j, W i j * n i :=
    Finset.sum_comm.trans (Finset.sum_congr rfl fun i _ =>
      Finset.sum_congr rfl fun j _ => by rw [hW j i])
  have e1 : ∑ i, ∑ j, W i j * (1 - n i) * (1 - n j)
      = ∑ i, ∑ j, W i j - ∑ i, ∑ j, W i j * n i - ∑ i, ∑ j, W i j * n j
        + ∑ i, ∑ j, W i j * n i * n j := by
    simp only [← Finset.sum_sub_distrib, ← Finset.sum_add_distrib]
    exact Finset.sum_congr rfl fun i _ => Finset.sum_congr rfl fun j _ => by ring
  have e2 : ∑ i, (∑ j, W i j) / 2 * (1 - 2 * n i)
      = 1 / 2 * ∑ i, ∑ j, W i j - ∑ i, ∑ j, W i j * n i := by
    rw [Finset.mul_sum, ← Finset.sum_sub_distrib]
    refine Finset.sum_congr rfl fun i _ => ?_
    rw [← Finset.sum_mul]
    ring
  simp only [pairEnergy]
  linear_combination (1 / 2) * e1 - e2 - (1 / 2) * hs
```

The criterion for the level shifts follows. Here `split` collects the coefficients $r_i/2-\mu_i$, and the occupation `n` in the forward direction is the one used above: level `i` empty, all others half filled.

```lean
/-- For symmetric `W`, the energy `pairEnergy W n - ∑ i, μ i * n i` is invariant under `n → 1 - n`
for all real occupations exactly when each shift is half the row sum of the interaction. -/
theorem pairEnergy_invariant_iff (W : ι → ι → ℝ) (hW : ∀ i j, W i j = W j i) (μ : ι → ℝ) :
    (∀ n : ι → ℝ, pairEnergy W (fun i => 1 - n i) - ∑ i, μ i * (1 - n i)
        = pairEnergy W n - ∑ i, μ i * n i) ↔ ∀ i, μ i = (∑ j, W i j) / 2 := by
  classical
  have split : ∀ n : ι → ℝ, ∑ i, ((∑ j, W i j) / 2 - μ i) * (1 - 2 * n i)
      = ∑ i, (∑ j, W i j) / 2 * (1 - 2 * n i)
        - (∑ i, μ i * (1 - n i) - ∑ i, μ i * n i) := by
    intro n
    rw [← Finset.sum_sub_distrib, ← Finset.sum_sub_distrib]
    exact Finset.sum_congr rfl fun i _ => by ring
  constructor
  · intro h i
    -- empty level i, all other levels half filled
    let n : ι → ℝ := fun j => if j = i then 0 else 1 / 2
    have h0 : ∑ k, ((∑ j, W k j) / 2 - μ k) * (1 - 2 * n k) = 0 := by
      linear_combination split n - pairEnergy_reflect W hW n + h n
    rw [Finset.sum_eq_single i (fun k _ hk => by simp [n, hk])
      (fun hi => absurd (Finset.mem_univ i) hi)] at h0
    have hn : n i = 0 := by simp [n]
    rw [hn] at h0
    linarith
  · intro h n
    have h0 : ∑ k, ((∑ j, W k j) / 2 - μ k) * (1 - 2 * n k) = 0 :=
      Finset.sum_eq_zero fun k _ => by rw [h k]; ring
    linear_combination h0 - split n + pairEnergy_reflect W hW n
```

From here on `ι` labels spatial orbitals, and `ι ⊕ ι` is the set of spin-orbitals, with `inl` for spin up and `inr` for spin down. The interaction is averaged: opposite spins repel by `U` whether or not they share an orbital.

```lean
variable [DecidableEq ι]

/-- The averaged interaction between spin-orbitals: `U` for opposite spins, `U - J` for equal
spins in different orbitals, and zero for a spin-orbital with itself. -/
def averaged (U J : ℝ) : ι ⊕ ι → ι ⊕ ι → ℝ
  | .inl i, .inl j => if i = j then 0 else U - J
  | .inr i, .inr j => if i = j then 0 else U - J
  | .inl _, .inr _ => U
  | .inr _, .inl _ => U
```

For one spin species, `same_spin_sum` completes the double sum to a full square and removes the diagonal, using $x_i^2=x_i$.

```lean
/-- Electrons of one spin in levels that are empty or full interact through
`N (N - 1)` ordered pairs. -/
theorem same_spin_sum (c : ℝ) (x : ι → ℝ) (hx : ∀ i, x i = 0 ∨ x i = 1) :
    ∑ i, ∑ j, (if i = j then 0 else c) * x i * x j
      = c * ((∑ i, x i) * (∑ i, x i - 1)) := by
  have row : ∀ i, ∑ j, (if i = j then 0 else c) * x i * x j
      = c * x i * ∑ j, x j - c * x i := by
    intro i
    have hi : x i * x i = x i := by rcases hx i with h | h <;> rw [h] <;> norm_num
    have h : ∀ j, (if i = j then 0 else c) * x i * x j
        = c * x i * x j - (if i = j then c * x i else 0) := by
      intro j
      split_ifs with e
      · rw [← e]
        linear_combination (-c) * hi
      · ring
    simp only [h, Finset.sum_sub_distrib, ← Finset.mul_sum, Finset.sum_ite_eq,
      Finset.mem_univ, if_true]
  simp only [row, Finset.sum_sub_distrib, ← Finset.mul_sum, ← Finset.sum_mul]
  ring
```

Adding the two equal-spin blocks and the two opposite-spin blocks gives the double-counting energy.

```lean
/-- When every spin-orbital is empty or full, the averaged interaction energy is the
double-counting energy of the two spin populations. -/
theorem pairEnergy_averaged (U J : ℝ) (n : ι ⊕ ι → ℝ) (hn : ∀ s, n s = 0 ∨ n s = 1) :
    pairEnergy (averaged U J) n
      = doubleCounting U J (∑ i, n (.inl i)) (∑ i, n (.inr i)) := by
  have opp : ∀ x y : ι → ℝ, ∑ i, ∑ j, U * x i * y j = U * (∑ i, x i) * ∑ j, y j := by
    intro x y
    simp only [← Finset.mul_sum, ← Finset.sum_mul]
  have h1 := same_spin_sum (U - J) (fun i => n (.inl i)) (fun i => hn _)
  have h2 := same_spin_sum (U - J) (fun i => n (.inr i)) (fun i => hn _)
  have h3 := opp (fun i => n (.inl i)) (fun i => n (.inr i))
  have h4 := opp (fun i => n (.inr i)) (fun i => n (.inl i))
  simp only [pairEnergy, Fintype.sum_sum_type, averaged, Finset.sum_add_distrib,
    doubleCounting]
  linear_combination (1 / 2) * (h1 + h2 + h3 + h4)
```

The restriction to occupations 0 and 1 matters: a single orbital with $n_\uparrow=\frac12$ and $n_\downarrow=0$ has pair energy $0$, whereas $D(\frac12,0)=-(U-J)/8$.

The last theorem returns to all real occupations. It checks symmetry (`symm`), evaluates the rows (`row`, `total`) and applies the general criterion, with `Fintype.card ι` in the role of $d$.

```lean
/-- On any finite set of orbitals, invariance of the averaged interaction energy minus
`∑ s, μ s * n s` under `n → 1 - n` for all real occupations holds exactly when every level shift is
the symmetric shift. -/
theorem averaged_invariant_iff (U J : ℝ) (μ : ι ⊕ ι → ℝ) :
    (∀ n : ι ⊕ ι → ℝ,
      pairEnergy (averaged U J) (fun s => 1 - n s) - ∑ s, μ s * (1 - n s)
        = pairEnergy (averaged U J) n - ∑ s, μ s * n s) ↔
      ∀ s, μ s = phShift U J (Fintype.card ι) := by
  have symm : ∀ s t : ι ⊕ ι, averaged U J s t = averaged U J t s := by
    rintro (i | i) (j | j) <;>
    · rcases eq_or_ne i j with rfl | h
      · rfl
      · simp [averaged, h, h.symm]
  have row : ∀ i : ι, ∑ j, (if i = j then 0 else U - J)
      = ((Fintype.card ι : ℝ) - 1) * (U - J) := by
    intro i
    have e : ∀ j, (if i = j then 0 else U - J)
        = (U - J) - (if i = j then U - J else 0) := by
      intro j
      split_ifs <;> ring
    simp only [e, Finset.sum_sub_distrib, Finset.sum_ite_eq, Finset.mem_univ, if_true,
      Finset.sum_const, Finset.card_univ, nsmul_eq_mul]
    ring
  -- every spin-orbital feels the same total interaction
  have total : ∀ s : ι ⊕ ι, (∑ t, averaged U J s t) / 2 = phShift U J (Fintype.card ι) := by
    rintro (i | i) <;>
    · simp only [Fintype.sum_sum_type, averaged, row, Finset.sum_const, Finset.card_univ,
        nsmul_eq_mul, phShift]
      ring
  rw [pairEnergy_invariant_iff _ symm]
  simp only [total]

end

end ParticleHoleDoubleCounting
```

```lean
#print axioms ParticleHoleDoubleCounting.doubleCounting_reflect
#print axioms ParticleHoleDoubleCounting.particleHole_invariant_iff
#print axioms ParticleHoleDoubleCounting.pairEnergy_averaged
#print axioms ParticleHoleDoubleCounting.averaged_invariant_iff
```

```
'ParticleHoleDoubleCounting.doubleCounting_reflect' depends on axioms: [propext, Classical.choice, Quot.sound]
'ParticleHoleDoubleCounting.particleHole_invariant_iff' depends on axioms: [propext, Classical.choice, Quot.sound]
'ParticleHoleDoubleCounting.pairEnergy_averaged' depends on axioms: [propext, Classical.choice, Quot.sound]
'ParticleHoleDoubleCounting.averaged_invariant_iff' depends on axioms: [propext, Classical.choice, Quot.sound]
```

For DFT+U and related methods, the result concerns a shell with this averaged density-density interaction. If all its levels lie at the Fermi level before the interaction and the double-counting correction are added, subtracting the constant potential $\mu_*$ balances electrons and holes. The step to a solid is the addition of hopping and hybridisation, which must themselves respect the exchange of electrons and holes if the full Hamiltonian is to be symmetric.
